import Mathlib

/-!
# The Stillinger–Lovett conditions: charge structure factor and size of the ionic cloud

A 1:1 electrolyte is modelled as charged hard spheres of diameter d and total density ρ in a dielectric. Correlations are charge-symmetric, and the direct correlation functions are Coulombic plus integrable regular parts. The Ornstein–Zernike equation then gives the charge structure factor k²/(κ²+bk²). Here kk is the wavenumber k, kap is the Debye wavenumber κ, and bb is b = 1−ρĉ(k), where ĉ is the Fourier transform of half the like-minus-unlike difference of the regular parts.

The Stillinger–Lovett conditions require an ion's neutralizing cloud to have charge-weighted mean square radius 6/κ², provided its second moment converges absolutely. A trial cloud, zero for distances r<d and proportional to exp(−λr)/r outside, has mean square radius d²(yy³+3yy²+6yy+6)/(yy²(1+yy)), where yy = λd. The last theorem concerns the Debye–Hückel cloud, λ = κ, so there yy = κd. The theorems are algebraic steps on these expressions.
-/

open Real

namespace TheStillingerLovettConditionsChargeStructure

/-- For positive k, κ and b, the charge structure factor k²/(κ² + bk²) equals k²/κ² minus the remainder bk⁴/(κ²(κ² + bk²)). -/
theorem charge_structure_factor_eq_quadratic_term_sub_remainder (kk kap bb : ℝ) (hkk : 0 < kk) (hkap : 0 < kap) (hbb : 0 < bb) :
    kk ^ 2 / (kap ^ 2 + bb * kk ^ 2) = kk ^ 2 / kap ^ 2 - bb * kk ^ 4 / (kap ^ 2 * (kap ^ 2 + bb * kk ^ 2)) := by
  field_simp
  ring

/-- For yy = λd > 0, the expression for the mean square radius of the trial cloud, in units of d², equals 1 + 2/(1 + yy) + 6/yy². -/
theorem trial_cloud_mean_square_radius_partial_fractions (yy : ℝ) (hyy : 0 < yy) :
    (yy ^ 3 + 3 * yy ^ 2 + 6 * yy + 6) / (yy ^ 2 * (1 + yy)) = 1 + 2 / (1 + yy) + 6 / yy ^ 2 := by
  field_simp
  ring

/-- For yy = κd > 0, the ratio of the Debye–Hückel mean square radius d²(1 + 2/(1 + yy) + 6/yy²) to the required value 6/κ² equals 1 + yy²(3 + yy)/(6(1 + yy)). -/
theorem debye_huckel_to_required_mean_square_radius_ratio (yy : ℝ) (hyy : 0 < yy) :
    yy ^ 2 * (1 + 2 / (1 + yy) + 6 / yy ^ 2) / 6 = 1 + yy ^ 2 * (3 + yy) / (6 * (1 + yy)) := by
  field_simp
  ring

end TheStillingerLovettConditionsChargeStructure
